import Mathlib

/-!
# Relaxation of the trichlorosilane–dichlorosilylene equilibrium

A uniform gas at constant temperature and volume undergoes the single reaction SiHCl₃ ⇌ SiCl₂ + HCl. The rates follow mass action with constant coefficients: q is the reverse rate coefficient, Kq the concentration equilibrium constant, and q·Kq the forward rate coefficient. The gas is prepared with the concentrations aa of SiHCl₃ and bb of HCl, both counted before any reaction, and without other sources of SiCl₂. The equilibrium concentration of SiCl₂ is xs = (√((bb + Kq)² + 4·Kq·aa) − (bb + Kq))/2.

A deviation is the concentration of SiCl₂ minus its equilibrium value, at fixed aa and bb. In the derivative of the net rate, z is this deviation. In the decay law, z is its initial value, u its value at time tt, and w the reciprocal of the relaxation time.
-/

open Real

namespace RelaxationOfTheTrichlorosilaneDichlorosilyleneEquilibrium

/-- For a positive initial deviation z, the decay law u = z·exp(−w·tt)/(1 + (q·z/w)·(1 − exp(−w·tt))) satisfies the rate equation du/dtt = −w·u − q·u², including the quadratic term. -/
theorem deviation_satisfies_full_rate_equation (q z tt w u : ℝ) (hq : 0 < q) (hz : 0 < z) (htt : 0 < tt) (hw : 0 < w)
    (hne : 1 + q * z / w * (1 - exp ((-w) * tt)) ≠ 0)
    (eu : u = z * exp ((-w) * tt) / (1 + q * z / w * (1 - exp ((-w) * tt)))) :
    deriv (fun tt ↦ z * exp ((-w) * tt) / (1 + q * z / w * (1 - exp ((-w) * tt)))) tt = (-w) * u - q * u ^ 2 := by
  subst eu
  have hder : HasDerivAt (fun tt ↦ z * exp ((-w) * tt) / (1 + q * z / w * (1 - exp ((-w) * tt)))) _ tt :=
    (((hasDerivAt_id' _).const_mul (-w)).exp.const_mul z).fun_div (((((hasDerivAt_id' _).const_mul (-w)).exp.const_sub 1).const_mul (q * z / w)).const_add 1) hne
  rw [hder.deriv]
  field_simp

/-- The negative derivative of the net rate of SiCl₂ formation with respect to the deviation z, taken at equilibrium, is q·√((bb + Kq)² + 4·Kq·aa). -/
theorem relaxation_rate_from_prepared_concentrations (Kq aa bb q : ℝ) (hKq : 0 < Kq) (haa : 0 < aa) (hbb : 0 < bb) (hq : 0 < q) :
    -deriv (fun z ↦ q * Kq * (aa - (√((bb + Kq) ^ 2 + 4 * Kq * aa) - (bb + Kq)) / 2 - z) - q * ((√((bb + Kq) ^ 2 + 4 * Kq * aa) - (bb + Kq)) / 2 + z) * (bb + (√((bb + Kq) ^ 2 + 4 * Kq * aa) - (bb + Kq)) / 2 + z)) 0 = q * √((bb + Kq) ^ 2 + 4 * Kq * aa) := by
  have hder : HasDerivAt (fun z ↦ q * Kq * (aa - (√((bb + Kq) ^ 2 + 4 * Kq * aa) - (bb + Kq)) / 2 - z) - q * ((√((bb + Kq) ^ 2 + 4 * Kq * aa) - (bb + Kq)) / 2 + z) * (bb + (√((bb + Kq) ^ 2 + 4 * Kq * aa) - (bb + Kq)) / 2 + z)) _ 0 :=
    (((hasDerivAt_id' _).const_sub (aa - (√((bb + Kq) ^ 2 + 4 * Kq * aa) - (bb + Kq)) / 2)).const_mul (q * Kq)).fun_sub ((((hasDerivAt_id' _).const_add ((√((bb + Kq) ^ 2 + 4 * Kq * aa) - (bb + Kq)) / 2)).const_mul q).fun_mul ((hasDerivAt_id' _).const_add (bb + (√((bb + Kq) ^ 2 + 4 * Kq * aa) - (bb + Kq)) / 2)))
  rw [hder.deriv]
  ring

end RelaxationOfTheTrichlorosilaneDichlorosilyleneEquilibrium
